import Mathlib

/-!
# Charging a porous electrode at constant current: two-cell model

A porous electrode film of thickness X is charged from the uncharged state by a constant current density J, for a time t. K and S are the effective conductivities of the pore electrolyte and the solid, and Q is the capacitance per electrode volume. The film is cut into two equal cells, cell 1 on the free-electrolyte side and cell 2 on the collector side, each with its capacitance QX/2 at its centre.

Abbreviations are dl = 1/K − 1/S, rr = 1/K + 1/S and ts = Q·X²·rr. The potential of the solid minus that of the electrolyte is e1 in cell 1 and e2 in cell 2. Their formulas are premises: J·t/(Q·X) plus or minus dd/2, where dd = (J·X·dl/4)(1 − exp(−8t/ts)) is e1 − e2. The current density charging cell 2 is ic = (Q·X/2)·de2/dt.
-/

open Real

namespace ChargingAPorousElectrodeAtConstant

/-- The given cell voltages satisfy Kirchhoff's voltage law for the loop between the two cells. The difference e2 − e1 equals the drop of the current J − ic across the solid link X/(2S) minus the drop of ic across the electrolyte link X/(2K). -/
theorem cell_voltages_satisfy_kirchhoff_voltage_law (t J K S Q X dl rr ts dd e1 e2 ic : ℝ) (ht : 0 < t) (hJ : 0 < J) (hK : 0 < K)
    (hS : 0 < S) (hQ : 0 < Q) (hX : 0 < X) (edl : dl = 1 / K - 1 / S)
    (err : rr = 1 / K + 1 / S) (ets : ts = Q * X ^ 2 * rr)
    (edd : dd = J * X * dl / 4 * (1 - exp ((-8) * t / ts)))
    (ee1 : e1 = J * t / (Q * X) + dd / 2) (ee2 : e2 = J * t / (Q * X) - dd / 2)
    (eic : ic = Q * X / 2 * deriv (fun t ↦ J * t / (Q * X) - J * X * (1 / K - 1 / S) / 4 * (1 - exp ((-8) * t / (Q * X ^ 2 * (1 / K + 1 / S)))) / 2) t) :
    e2 - e1 = X / (2 * S) * (J - ic) - X / (2 * K) * ic := by
  subst eic ee2 ee1 edd ets err edl
  have hder : HasDerivAt (fun t ↦ J * t / (Q * X) - J * X * (1 / K - 1 / S) / 4 * (1 - exp ((-8) * t / (Q * X ^ 2 * (1 / K + 1 / S)))) / 2) _ t :=
    (((hasDerivAt_id' _).const_mul J).div_const (Q * X)).fun_sub ((((((hasDerivAt_id' _).const_mul (-8)).div_const (Q * X ^ 2 * (1 / K + 1 / S))).exp.const_sub 1).const_mul (J * X * (1 / K - 1 / S) / 4)).div_const 2)
  rw [hder.deriv]
  field_simp
  ring

/-- The voltage between the free electrolyte and the collector, summed from the drops across the two half-cells, the electrolyte link and cell 2, equals a capacitive term J·t/(Q·X) plus a resistive offset 3·J·X·rr/8, minus a transient J·X·dl²/(8·rr)·exp(−8t/ts). -/
theorem total_voltage_at_constant_current (t J K S Q X dl rr ts dd e2 ic : ℝ) (ht : 0 < t) (hJ : 0 < J) (hK : 0 < K) (hS : 0 < S)
    (hQ : 0 < Q) (hX : 0 < X) (edl : dl = 1 / K - 1 / S) (err : rr = 1 / K + 1 / S)
    (ets : ts = Q * X ^ 2 * rr) (edd : dd = J * X * dl / 4 * (1 - exp ((-8) * t / ts)))
    (ee2 : e2 = J * t / (Q * X) - dd / 2)
    (eic : ic = Q * X / 2 * deriv (fun t ↦ J * t / (Q * X) - J * X * (1 / K - 1 / S) / 4 * (1 - exp ((-8) * t / (Q * X ^ 2 * (1 / K + 1 / S)))) / 2) t) :
    J * X * rr / 4 + e2 + ic * X / (2 * K) = J * t / (Q * X) + 3 * J * X * rr / 8 - J * X * dl ^ 2 / (8 * rr) * exp ((-8) * t / ts) := by
  subst eic ee2 edd ets err edl
  have hder : HasDerivAt (fun t ↦ J * t / (Q * X) - J * X * (1 / K - 1 / S) / 4 * (1 - exp ((-8) * t / (Q * X ^ 2 * (1 / K + 1 / S)))) / 2) _ t :=
    (((hasDerivAt_id' _).const_mul J).div_const (Q * X)).fun_sub ((((((hasDerivAt_id' _).const_mul (-8)).div_const (Q * X ^ 2 * (1 / K + 1 / S))).exp.const_sub 1).const_mul (J * X * (1 / K - 1 / S) / 4)).div_const 2)
  rw [hder.deriv]
  field_simp
  ring

end ChargingAPorousElectrodeAtConstant
